import Mathlib

/-!
# Diffusion of silicon interstitials through a carbon-rich trapping layer

Silicon interstitials diffuse steadily, without drift, through a layer from x = 0 (front) to x = L (back). Immobile, unsaturated carbon traps capture them irreversibly. D is the interstitial diffusivity, a the capture radius of a spherical trap, r the distance from its centre and Cinf the concentration far from it. The trapping length is lam = 1/√(4π·a·Cs), with Cs the number of traps per volume. J0 is the net flux entering at the front, Jt the flux leaving at the back. The back face is a perfect sink (zero concentration) or, where vs appears, removes interstitials with the finite velocity vs. The ratio u = L/lam serves to compare two flux ratios, with traps to without, for a perfect sink: 1/cosh u at fixed entering flux and u/sinh u at fixed front concentration. The second is larger exactly when u·cosh u − sinh u > 0.
-/

open Real

namespace DiffusionOfSiliconInterstitialsThroughA

/-- For the concentration profile Cinf·(1 − a/r) around a trap, the surface area of the trap times D times the concentration gradient at r = a equals 4π·a·D·Cinf. -/
theorem capture_current_of_spherical_trap (a D Cinf : ℝ) (ha : 0 < a) (hD : 0 < D) (hCinf : 0 < Cinf) :
    4 * π * a ^ 2 * D * deriv (fun r ↦ Cinf * (1 - a / r)) a = 4 * π * a * D * Cinf := by
  have hder : HasDerivAt (fun r ↦ Cinf * (1 - a / r)) _ a :=
    (((hasDerivAt_const _ a).fun_div (hasDerivAt_id' _) (by positivity)).const_sub 1).const_mul Cinf
  rw [hder.deriv]
  field_simp
  ring

/-- The concentration profile (J0·lam/D)·sinh((L − x)/lam)/cosh(L/lam) has the diffusive flux J0 at the front face. -/
theorem front_flux_of_perfect_sink_profile (D L lam J0 : ℝ) (hD : 0 < D) (hL : 0 < L) (hlam : 0 < lam) (hJ0 : 0 < J0) :
    (-D) * deriv (fun x ↦ J0 * lam / D * sinh ((L - x) / lam) / cosh (L / lam)) 0 = J0 := by
  have hder : HasDerivAt (fun x ↦ J0 * lam / D * sinh ((L - x) / lam) / cosh (L / lam)) _ 0 :=
    ((((hasDerivAt_id' _).const_sub L).div_const lam).sinh.const_mul (J0 * lam / D)).div_const (cosh (L / lam))
  rw [hder.deriv]
  field_simp
  ring

/-- For u > 0, the derivative of u·cosh u − sinh u with respect to u is u·sinh u. -/
theorem deriv_of_flux_ratio_comparison (u : ℝ) (hu : 0 < u) :
    deriv (fun u ↦ u * cosh u - sinh u) u = u * sinh u := by
  have hder : HasDerivAt (fun u ↦ u * cosh u - sinh u) _ u :=
    ((hasDerivAt_id' _).fun_mul (hasDerivAt_id' _).cosh).fun_sub (hasDerivAt_id' _).sinh
  rw [hder.deriv]
  ring

/-- For the concentration profile Jt·(cosh((L − x)/lam)/vs + (lam/D)·sinh((L − x)/lam)), the diffusive flux at the back face equals vs times the concentration there. -/
theorem back_flux_eq_removal_velocity_mul_concentration (D L lam Jt vs : ℝ) (hD : 0 < D) (hL : 0 < L) (hlam : 0 < lam) (hJt : 0 < Jt)
    (hvs : 0 < vs) :
    (-D) * deriv (fun x ↦ Jt * (cosh ((L - x) / lam) / vs + lam / D * sinh ((L - x) / lam))) L = vs * (Jt * (cosh ((L - L) / lam) / vs + lam / D * sinh ((L - L) / lam))) := by
  have hder : HasDerivAt (fun x ↦ Jt * (cosh ((L - x) / lam) / vs + lam / D * sinh ((L - x) / lam))) _ L :=
    (((((hasDerivAt_id' _).const_sub L).div_const lam).cosh.div_const vs).fun_add ((((hasDerivAt_id' _).const_sub L).div_const lam).sinh.const_mul (lam / D))).const_mul Jt
  rw [hder.deriv]
  simp only [Real.sinh_eq, Real.cosh_eq, Real.tanh_eq_sinh_div_cosh]
  field_simp
  ring

/-- For the same profile, the diffusive flux at the front face divided by the transmitted flux Jt equals cosh(L/lam) + (D/(vs·lam))·sinh(L/lam). -/
theorem front_flux_div_transmitted_flux_for_finite_removal (D L lam Jt vs : ℝ) (hD : 0 < D) (hL : 0 < L) (hlam : 0 < lam) (hJt : 0 < Jt)
    (hvs : 0 < vs) :
    (-D) * deriv (fun x ↦ Jt * (cosh ((L - x) / lam) / vs + lam / D * sinh ((L - x) / lam))) 0 / Jt = cosh (L / lam) + D / (vs * lam) * sinh (L / lam) := by
  have hder : HasDerivAt (fun x ↦ Jt * (cosh ((L - x) / lam) / vs + lam / D * sinh ((L - x) / lam))) _ 0 :=
    (((((hasDerivAt_id' _).const_sub L).div_const lam).cosh.div_const vs).fun_add ((((hasDerivAt_id' _).const_sub L).div_const lam).sinh.const_mul (lam / D))).const_mul Jt
  rw [hder.deriv]
  field_simp
  ring

end DiffusionOfSiliconInterstitialsThroughA
